import Mathlib

/-!
# Double hits and the variance-to-mean ratio of bit-error counts

Ions strike a memory whose cells form a long ring. The events are Poisson distributed, and each one inverts a run of m neighbouring cells with a uniformly distributed starting cell. The run length is geometric, P(m) = (1 − q) qᵐ⁻¹, and q is the parameter in the theorems. A cell hit twice returns to its original state, so the number D of wrong bits can be smaller than the number of inversions.

With λ the expected number of hits per cell, the variance-to-mean ratio of D is F₀ + λ(2S − 3F₀) to first order in λ. Here F₀ = (1 + q)/(1 − q) is the ratio without double hits, and S = (1 + q²)/(1 − q²) is the sum of q^(2|d|) over all integer cell distances d. This expansion is the premise; the theorems concern the algebra of its first-order coefficient.
-/

open Real

namespace DoubleHitsAndTheVarianceTo

/-- The coefficient of λ in the variance-to-mean ratio of the wrong bits, 2S − 3F₀, equals −(1 + 6q + q²)/(1 − q²). -/
theorem first_order_coefficient_of_variance_to_mean_ratio (q : ℝ) (hq : 0 < q) (hne : 1 - q ^ 2 ≠ 0) (hne1 : 1 - q ≠ 0) :
    2 * (1 + q ^ 2) / (1 - q ^ 2) - 3 * (1 + q) / (1 - q) = (-(1 + 6 * q + q ^ 2)) / (1 - q ^ 2) := by
  field_simp
  ring

/-- The first-order fractional reduction of the variance-to-mean ratio, divided by λ, is (1 + 6q + q²)/(1 + q)². It equals 1 + 4q/(1 + q)². -/
theorem relative_first_order_reduction_eq_one_add (q : ℝ) (hq : 0 < q) :
    (1 + 6 * q + q ^ 2) / (1 + q) ^ 2 = 1 + 4 * q / (1 + q) ^ 2 := by
  field_simp
  ring

end DoubleHitsAndTheVarianceTo
